import Mathlib

/-!
# Etch selectivity of two oxide films under pulsed hydrogen fluoride vapour

Two oxide films are exposed together to identical pulses of hydrogen fluoride vapour, each of duration p. Films 1 and 2 have the induction times a and b, with a < b, counted from the start of each pulse. Film 1 loses no thickness before a and then etches at the constant rate u until the pulse ends. Film 2 etches at the constant rate v after b. Before b it loses nothing or, with residual etching, etches at the reduced rate w·v, where w is a fraction between 0 and 1. Etching stops between pulses, each purge fully resets both surfaces, and neither film is used up. The selectivity is the thickness removed from film 1 divided by the thickness removed from film 2.
-/

open Real

namespace EtchSelectivityOfTwoOxideFilms

/-- For pulses longer than b without residual etching, the selectivity is the ratio of steady rates u / v times the factor 1 + (b - a) / (p - b). -/
theorem selectivity_eq_rate_ratio_mul_induction_factor (a b u v p : ℝ) (ha : 0 < a) (hb : 0 < b) (hu : 0 < u) (hv : 0 < v) (hp : 0 < p)
    (hne : v * (p - b) ≠ 0) (hne1 : p - b ≠ 0) :
    u * (p - a) / (v * (p - b)) = u / v * (1 + (b - a) / (p - b)) := by
  field_simp
  ring

/-- For pulses longer than b without residual etching, the derivative of the selectivity with respect to the pulse duration is -u (b - a) / (v (p - b)²). -/
theorem deriv_selectivity_wrt_pulse_duration (a b u v p : ℝ) (ha : 0 < a) (hb : 0 < b) (hu : 0 < u) (hv : 0 < v) (hp : 0 < p)
    (hne : v * (p - b) ≠ 0) (hne1 : v * (p - b) ^ 2 ≠ 0) :
    deriv (fun p ↦ u * (p - a) / (v * (p - b))) p = (-u) * (b - a) / (v * (p - b) ^ 2) := by
  have hder : HasDerivAt (fun p ↦ u * (p - a) / (v * (p - b))) _ p :=
    (((hasDerivAt_id' _).sub_const a).const_mul u).fun_div (((hasDerivAt_id' _).sub_const b).const_mul v) hne
  rw [hder.deriv]
  field_simp
  ring

/-- With residual etching of film 2 and a pulse that ends between a and b, the derivative of the selectivity with respect to the pulse duration is u a / (w v p²). -/
theorem deriv_selectivity_residual_etching_before_induction_end (a u v w p : ℝ) (ha : 0 < a) (hu : 0 < u) (hv : 0 < v) (hw : 0 < w) (hp : 0 < p) :
    deriv (fun p ↦ u * (p - a) / (w * v * p)) p = u * a / (w * v * p ^ 2) := by
  have hder : HasDerivAt (fun p ↦ u * (p - a) / (w * v * p)) _ p :=
    (((hasDerivAt_id' _).sub_const a).const_mul u).fun_div ((hasDerivAt_id' _).const_mul (w * v)) (by positivity)
  rw [hder.deriv]
  field_simp
  ring

/-- With residual etching of film 2 and a pulse longer than b, the derivative of the selectivity with respect to the pulse duration is -u ((1 - w) b - a) / (v (p - b + w b)²). -/
theorem deriv_selectivity_residual_etching_after_induction_end (a b u v w p : ℝ) (ha : 0 < a) (hb : 0 < b) (hu : 0 < u) (hv : 0 < v) (hw : 0 < w)
    (hp : 0 < p) (hne : v * (p - b + w * b) ≠ 0) (hne1 : v * (p - b + w * b) ^ 2 ≠ 0) :
    deriv (fun p ↦ u * (p - a) / (v * (p - b + w * b))) p = (-u) * ((1 - w) * b - a) / (v * (p - b + w * b) ^ 2) := by
  have hder : HasDerivAt (fun p ↦ u * (p - a) / (v * (p - b + w * b))) _ p :=
    (((hasDerivAt_id' _).sub_const a).const_mul u).fun_div ((((hasDerivAt_id' _).sub_const b).add_const (w * b)).const_mul v) hne
  rw [hder.deriv]
  field_simp
  ring

end EtchSelectivityOfTwoOxideFilms
